import Mathlib

/-!
# Finite-size correction to the energy of the electron gas: the missing k = 0 term

An unpolarised electron gas with neutralising background fills a periodic cube of side L (Hartree units). Its Slater–Jastrow wavefunction is optimised in the random-phase approximation; the cell's sums omit k = 0. Ns is the electron number, n the density, k the wave number, and w = √(4πn) the plasma frequency. s and s0 are the interacting and ideal-gas structure factors, u = (1/s−1/s0)/(2n) is the Jastrow function, and w0 = k²/(2·s0). At the optimum s = k²/(2ω), with ω = √(w²+w0²).

The linear model takes w0 = ck, with c two thirds of the Fermi wave number. Its collective energy per electron, infinite gas minus cell, is F·w/(2Ns), where F depends on bb = wL/(2πc). For large bb, F ≈ 1−y/bb, where y = Σ|m|⁻⁴/(2π³) over nonzero integer vectors m. Powers of x record squared lengths of integer vectors.
-/

open Real

namespace FiniteSizeCorrectionToTheEnergy

/-- Substituting u = (1/s − 1/s0)/(2n) in the Jastrow kinetic term n·k²·u²·s/2 of one wave vector gives k²·s·(1/s − 1/s0)²/(8n). -/
theorem kinetic_term_in_terms_of_structure_factor (k n s s0 : ℝ) (hk : 0 < k) (hn : 0 < n) (hs : 0 < s) (hs0 : 0 < s0) :
    n * k ^ 2 * ((1 / s - 1 / s0) / (2 * n)) ^ 2 * s / 2 = k ^ 2 * s * (1 / s - 1 / s0) ^ 2 / (8 * n) := by
  field_simp
  ring

/-- At s = k²/(2ω), with ω = √(w² + w0²) and 1/s0 = 2·w0/k², the kinetic term k²·s·(1/s − 1/s0)²/(8n) equals (ω − w0)²/(4nω). -/
theorem kinetic_term_at_optimal_structure_factor (k n w0 w : ℝ) (hk : 0 < k) (hn : 0 < n) (hw0 : 0 < w0) (hw : 0 < w) :
    k ^ 2 * (k ^ 2 / (2 * √(w ^ 2 + w0 ^ 2))) * (1 / (k ^ 2 / (2 * √(w ^ 2 + w0 ^ 2))) - 2 * w0 / k ^ 2) ^ 2 / (8 * n) = (√(w ^ 2 + w0 ^ 2) - w0) ^ 2 / (4 * n * √(w ^ 2 + w0 ^ 2)) := by
  field_simp
  ring

/-- The plasma frequency w times the derivative of the frequency shift ω − w0 with respect to w, at fixed w0, equals w²/ω. -/
theorem plasma_frequency_mul_deriv_of_frequency_shift (w0 w : ℝ) (hw0 : 0 < w0) (hw : 0 < w) :
    w * deriv (fun w ↦ √(w ^ 2 + w0 ^ 2) - w0) w = w ^ 2 / √(w ^ 2 + w0 ^ 2) := by
  have hder : HasDerivAt (fun w ↦ √(w ^ 2 + w0 ^ 2) - w0) _ w :=
    ((((hasDerivAt_id' _).fun_pow 2).add_const (w0 ^ 2)).sqrt (by positivity)).sub_const w0
  rw [hder.deriv]
  ring

/-- For F = 1 − y/bb, the combination F − bb·dF/dbb, which is the kinetic correction in units of w/(4Ns), equals 1 − 2y/bb. -/
theorem kinetic_factor_of_large_cell_scaling_function (y bb : ℝ) (hy : 0 < y) (hbb : 0 < bb) :
    1 - y / bb - bb * deriv (fun bb ↦ 1 - y / bb) bb = 1 - 2 * y / bb := by
  have hder : HasDerivAt (fun bb ↦ 1 - y / bb) _ bb :=
    ((hasDerivAt_const _ y).fun_div (hasDerivAt_id' _) (by positivity)).const_sub 1
  rw [hder.deriv]
  field_simp
  ring

/-- The expansion of (1 + 2x + 2x⁴)³, whose coefficients count the integer vectors with three components between −2 and 2 by squared length. The squared lengths 0, 1, 2, 3 and 4 have the coefficients 1, 6, 12, 8 and 6. -/
theorem cubic_lattice_shell_polynomial_expansion (x : ℝ) (hx : 0 < x) :
    (1 + 2 * x + 2 * x ^ 4) ^ 3 = 1 + 6 * x + 12 * x ^ 2 + 8 * x ^ 3 + 6 * x ^ 4 + 24 * x ^ 5 + 24 * x ^ 6 + 12 * x ^ 8 + 24 * x ^ 9 + 8 * x ^ 12 := by
  ring

end FiniteSizeCorrectionToTheEnergy
